import Mathlib

/-!
# Survival of O⁻ leaving a Cs-covered metal

Oxygen leaves a Cs-covered metal at zero temperature with constant normal speed vs; z is its distance from the image plane. Its affinity level has half-width Ds·exp(−gs·z), giving the tunnelling rate Γ = (2·Ds/hb)·exp(−gs·z), where hb is ħ. The probability P of being O⁻ is assumed to obey vs·dP/dz = Γ·(f−P), with f the metal's occupation at the level's energy; x stands for f, y for P. The image energy −Ks/z, with Ks = e²/(16πε₀), makes the level cross the Fermi level at z_c = Ks/ws, where ws is work function minus electron affinity. Thus f = 1 before the crossing and f = 0 beyond. A solution starts at distance zs: the neutral atom's starting point, or z_c for the outgoing ion. An ion at z_c survives with probability P∞, where ln P∞ = −(2·Ds/(hb·gs·vs))·exp(−gs·z_c). All variables are positive.
-/

open Real

namespace SurvivalOfOLeavingACs

/-- In units of the tunnelling rate, electron capture x·(1 − y) minus electron loss (1 − x)·y equals x − y, the occupation of the metal states minus that of the affinity level. -/
theorem capture_minus_loss_eq_occupation_difference (x y : ℝ) (hx : 0 < x) (hy : 0 < y) :
    x * (1 - y) - (1 - x) * y = x - y := by
  ring

/-- The ion probability P(z) = exp[−(2·Ds/(hb·gs·vs))·(exp(−gs·zs) − exp(−gs·z))] satisfies vs·dP/dz = −Γ·P, the rate equation beyond the crossing, where the level faces empty metal states. -/
theorem ion_survival_solves_loss_equation (z zs Ds gs vs hb : ℝ) (hz : 0 < z) (hzs : 0 < zs) (hDs : 0 < Ds) (hgs : 0 < gs)
    (hvs : 0 < vs) (hhb : 0 < hb) :
    vs * deriv (fun z ↦ exp ((-2) * Ds / (hb * gs * vs) * (exp ((-gs) * zs) - exp ((-gs) * z)))) z = (-2) * Ds / hb * exp ((-gs) * z) * exp ((-2) * Ds / (hb * gs * vs) * (exp ((-gs) * zs) - exp ((-gs) * z))) := by
  have hder : HasDerivAt (fun z ↦ exp ((-2) * Ds / (hb * gs * vs) * (exp ((-gs) * zs) - exp ((-gs) * z)))) _ z :=
    ((((hasDerivAt_id' _).const_mul (-gs)).exp.const_sub (exp ((-gs) * zs))).const_mul ((-2) * Ds / (hb * gs * vs))).exp
  rw [hder.deriv]
  field_simp

/-- The ion probability P(z) = 1 − exp[−(2·Ds/(hb·gs·vs))·(exp(−gs·zs) − exp(−gs·z))], for an atom that starts neutral at zs, satisfies vs·dP/dz = Γ·(1 − P). This is the rate equation before the crossing, where the level faces filled metal states. -/
theorem level_filling_solves_capture_equation (z zs Ds gs vs hb : ℝ) (hz : 0 < z) (hzs : 0 < zs) (hDs : 0 < Ds) (hgs : 0 < gs)
    (hvs : 0 < vs) (hhb : 0 < hb) :
    vs * deriv (fun z ↦ 1 - exp ((-2) * Ds / (hb * gs * vs) * (exp ((-gs) * zs) - exp ((-gs) * z)))) z = 2 * Ds / hb * exp ((-gs) * z) * exp ((-2) * Ds / (hb * gs * vs) * (exp ((-gs) * zs) - exp ((-gs) * z))) := by
  have hder : HasDerivAt (fun z ↦ 1 - exp ((-2) * Ds / (hb * gs * vs) * (exp ((-gs) * zs) - exp ((-gs) * z)))) _ z :=
    ((((hasDerivAt_id' _).const_mul (-gs)).exp.const_sub (exp ((-gs) * zs))).const_mul ((-2) * Ds / (hb * gs * vs))).exp.const_sub 1
  rw [hder.deriv]
  field_simp

/-- With z_c = Ks/ws and the other parameters fixed, the derivative of ln P∞ with respect to ws, the work function minus the affinity, equals (ln P∞)·gs·z_c/ws. -/
theorem log_survival_deriv_work_function_minus_affinity (Ks Ds gs vs hb ws : ℝ) (hKs : 0 < Ks) (hDs : 0 < Ds) (hgs : 0 < gs) (hvs : 0 < vs)
    (hhb : 0 < hb) (hws : 0 < ws) :
    deriv (fun ws ↦ (-2) * Ds / (hb * gs * vs) * exp ((-gs) * Ks / ws)) ws = (-2) * Ds / (hb * gs * vs) * exp ((-gs) * Ks / ws) * gs * (Ks / ws) / ws := by
  have hder : HasDerivAt (fun ws ↦ (-2) * Ds / (hb * gs * vs) * exp ((-gs) * Ks / ws)) _ ws :=
    ((hasDerivAt_const _ ((-gs) * Ks)).fun_div (hasDerivAt_id' _) (by positivity)).exp.const_mul ((-2) * Ds / (hb * gs * vs))
  rw [hder.deriv]
  ring

end SurvivalOfOLeavingACs
